import Mathlib

/-!
# Gas cooling of a wafer: energy per crossing molecule and sensitivity of the accommodation coefficient

An ideal gas with no net flow carries heat from a wafer to a parallel cooled chuck. Its molecules cross the gap without colliding, in half-Maxwellian streams.

A molecule has constant internal heat capacity zeta1·k_B/2, where k_B is Boltzmann's constant. The gas then has heat-capacity ratio kz = (5 + zeta1)/(3 + zeta1). In a stream at temperature Θ, the mean energy per crossing molecule is C·k_B·Θ, with C = (4 + zeta1)/2.

Both surfaces are taken to have the same energy accommodation coefficient a. The symbol y is the effective accommodation coefficient: the temperature difference between the two streams divided by that between wafer and chuck. For equal surfaces y = a/(2 − a), so the coefficient inferred from y is a = 2y/(1 + y). In the theorems, log is the natural logarithm and deriv is the derivative with respect to y.
-/

open Real

namespace GasCoolingOfAWaferEnergy

/-- For zeta1 > 0 and heat-capacity ratio kz = (5 + zeta1)/(3 + zeta1), with kz ≠ 1, the expression (kz + 1)/(2(kz − 1)) equals (4 + zeta1)/2, the factor C in the energy per crossing molecule. -/
theorem crossing_energy_factor_from_heat_capacity_ratio (zeta1 kz : ℝ) (hzeta1 : 0 < zeta1) (hne : 2 * (kz - 1) ≠ 0)
    (ekz : kz = (5 + zeta1) / (3 + zeta1)) :
    (kz + 1) / (2 * (kz - 1)) = (4 + zeta1) / 2 := by
  subst ekz
  field_simp
  ring

/-- For a positive effective accommodation coefficient y, the surface coefficient a = 2y/(1 + y) has the logarithmic derivative y · d(ln a)/dy = 1/(1 + y). -/
theorem logarithmic_sensitivity_of_accommodation_coefficient (y : ℝ) (hy : 0 < y) :
    deriv (fun y ↦ log (2 * y / (1 + y))) y * y = 1 / (1 + y) := by
  have hder : HasDerivAt (fun y ↦ log (2 * y / (1 + y))) _ y :=
    (((hasDerivAt_id' _).const_mul 2).fun_div ((hasDerivAt_id' _).const_add 1) (by positivity)).log (by positivity)
  rw [hder.deriv]
  field_simp
  ring

end GasCoolingOfAWaferEnergy
